import Mathlib

/-!
# Conversion of a metal sphere by diffusion through a growing compound shell

A metal sphere of initial radius r₀ reacts with a liquid, forming a dense concentric shell: z volumes of compound per volume of metal. The reacting element diffuses quasi-steadily through the shell between fixed interface concentrations. Here a is the core radius, b the shell's outer radius, x the distance from the centre, and kk the rate constant DΩΔc/ν (D diffusivity, Ω volume per metal atom, Δc number density difference across the shell, ν atoms consumed per metal atom).

The reduced concentration u rises from 0 at a to 1 at b, and the core loses volume at the rate Q = 4π·kk·x²·du/dx. With sg = z^(1/3), the full conversion time is taken as F·r₀²/kk, where F = 1/(2(1 + 1/sg + 1/sg²)). Consuming a depth r₀ of flat metal takes z·r₀²/(2·kk), so the sphere-to-flat time ratio is 2F/z.
-/

open Real

namespace ConversionOfAMetalSphereBy

/-- For the profile u(x) = (1/a − 1/x)/(1/a − 1/b) with distinct positive radii a and b, the rate Q = 4π·kk·x²·du/dx equals 4π·kk·a·b/(b − a), independently of the radius x > 0. -/
theorem core_volume_loss_rate_from_concentration_profile (x kk a b : ℝ) (hx : 0 < x) (hkk : 0 < kk) (ha : 0 < a) (hb : 0 < b)
    (hne : 1 / a - 1 / b ≠ 0) (hne1 : b - a ≠ 0) :
    4 * π * kk * x ^ 2 * deriv (fun x ↦ (1 / a - 1 / x) / (1 / a - 1 / b)) x = 4 * π * kk * a * b / (b - a) := by
  have hder : HasDerivAt (fun x ↦ (1 / a - 1 / x) / (1 / a - 1 / b)) _ x :=
    (((hasDerivAt_const _ 1).fun_div (hasDerivAt_id' _) (by positivity)).const_sub (1 / a)).div_const (1 / a - 1 / b)
  rw [hder.deriv]
  field_simp
  ring

/-- The core surface area 4πa² divided by Q/kk = 4πab/(b − a) equals a − a²/b. -/
theorem core_area_over_reduced_loss_rate (a b : ℝ) (ha : 0 < a) (hb : 0 < b) (hne : 4 * π * a * b / (b - a) ≠ 0)
    (hne1 : b - a ≠ 0) :
    4 * π * a ^ 2 / (4 * π * a * b / (b - a)) = a - a ^ 2 / b := by
  field_simp

/-- With F = 1/(2(1 + 1/sg + 1/sg²)) and z = sg³ for sg > 0, the sphere-to-flat time ratio 2F/z simplifies to 1/(sg·(1 + sg + sg²)). -/
theorem sphere_to_flat_conversion_time_ratio (sg : ℝ) (hsg : 0 < sg) :
    2 / (2 * (1 + 1 / sg + 1 / sg ^ 2)) / sg ^ 3 = 1 / (sg * (1 + sg + sg ^ 2)) := by
  field_simp
  ring

end ConversionOfAMetalSphereBy
